import Mathlib

/-!
# Avalanche triggering by an injected hole near breakdown

A hole enters the multiplication layer (width W, uniform field F) of an avalanche diode depleted over a thickness D. The hole ionisation coefficient is modelled as β = A·exp(−F₀/F), and the electron coefficient is α = rx·β with constant rx. Breakdown occurs at the field F_b, where βW reaches its threshold Bs. The excess bias divided by F_b·D is yx, and gs = ln(AW/Bs), so that βW = Bs·exp(gs·yx/(1 + yx)). With ε = βW − Bs, the triggering probability is taken to second order as 2ε − (7 + rx)ε²/3. The excess bias at which its term linear in the bias reaches 1 is V₁ = F₀D/(2·Bs·(ln ws)²), where ws = AW/Bs is the scaled layer width.
-/

open Real

namespace AvalancheTriggeringByAnInjectedHole

/-- At zero excess bias, the second-order expression for the triggering probability has the slope 2·Bs·gs with respect to the scaled excess bias yx. -/
theorem triggering_probability_slope_at_breakdown (rx Bs gs : ℝ) (hrx : 0 < rx) (hBs : 0 < Bs) (hgs : 0 < gs) :
    deriv (fun yx ↦ 2 * (Bs * (exp (gs * yx / (1 + yx)) - 1)) - (7 + rx) / 3 * (Bs * (exp (gs * yx / (1 + yx)) - 1)) ^ 2) 0 = 2 * Bs * gs := by
  have hder : HasDerivAt (fun yx ↦ 2 * (Bs * (exp (gs * yx / (1 + yx)) - 1)) - (7 + rx) / 3 * (Bs * (exp (gs * yx / (1 + yx)) - 1)) ^ 2) _ 0 :=
    ((((((hasDerivAt_id' _).const_mul gs).fun_div ((hasDerivAt_id' _).const_add 1) (by positivity)).exp.sub_const 1).const_mul Bs).const_mul 2).fun_sub (((((((hasDerivAt_id' _).const_mul gs).fun_div ((hasDerivAt_id' _).const_add 1) (by positivity)).exp.sub_const 1).const_mul Bs).fun_pow 2).const_mul ((7 + rx) / 3))
  rw [hder.deriv]
  simp
  ring

/-- The factor 1/(ln ws)², which carries the dependence of V₁ on the layer width at fixed D, A, F₀ and rx, has the logarithmic derivative −2/ln ws with respect to ln ws. -/
theorem voltage_scale_log_derivative_in_layer_width (ws : ℝ) (hws : 0 < ws) (hne : (log ws) ^ 2 ≠ 0) (hne1 : log ws ≠ 0) :
    ws * deriv (fun ws ↦ log (1 / (log ws) ^ 2)) ws = (-2) / log ws := by
  have hder : HasDerivAt (fun ws ↦ log (1 / (log ws) ^ 2)) _ ws :=
    ((hasDerivAt_const _ 1).fun_div (((hasDerivAt_id' _).log (by positivity)).fun_pow 2) hne).log (by positivity)
  rw [hder.deriv]
  field_simp
  ring

end AvalancheTriggeringByAnInjectedHole
